import Mathlib

/-!
# Allocation of bend counts in a waveguide cutback test

In a cutback test, M waveguides of equal length contain different numbers of identical bends. Each insertion loss (dB) is linear in the bend count, plus an independent zero-mean coupling error of standard deviation sg. The least-squares slope, the excess loss per bend, has variance sg²/S, where S is the sum of squared deviations of the counts from their mean. Counts lie between lo and hi, with span Ds = hi − lo. For four waveguides, x1, x2, x3, x4 are the counts, xm their mean and S4 their S. In the end allocation, kk waveguides have count hi and the rest lo. In the three-level design, which tests for curvature, kk instead counts the waveguides at the midpoint, where the quadratic regressor g is 1; the others lie at the ends, where g is 0. All variables are real.
-/

open Real

namespace AllocationOfBendCountsInA

/-- For equally spaced counts indexed by j = 0, …, M − 1, the expression (M − 1)M(2M − 1)/6 for the sum of j², minus M times the square of the mean index (M − 1)/2, equals M(M² − 1)/12. -/
theorem equal_spacing_spread_closed_form (M : ℝ) (hM : 0 < M) :
    (M - 1) * M * (2 * M - 1) / 6 - M * (M - 1) ^ 2 / 4 = M * (M ^ 2 - 1) / 12 := by
  ring

/-- For four waveguides, S4 equals (hi − lo)², minus the sum of (x − lo)(hi − x) over the four counts x, minus four times the squared distance of the mean count from the midpoint of the range. -/
theorem four_waveguide_spread_decomposition (lo hi x1 x2 x3 x4 xm S4 : ℝ) (hlo : 0 < lo) (hhi : 0 < hi) (hx1 : 0 < x1) (hx2 : 0 < x2)
    (hx3 : 0 < x3) (hx4 : 0 < x4) (exm : xm = (x1 + x2 + x3 + x4) / 4)
    (eS4 : S4 = (x1 - xm) ^ 2 + (x2 - xm) ^ 2 + (x3 - xm) ^ 2 + (x4 - xm) ^ 2) :
    S4 = 4 * (hi - lo) ^ 2 / 4 - ((x1 - lo) * (hi - x1) + (x2 - lo) * (hi - x2) + (x3 - lo) * (hi - x3) + (x4 - lo) * (hi - x4)) - 4 * (xm - (lo + hi) / 2) ^ 2 := by
  subst eS4 exm
  ring

/-- With M − kk waveguides at the low end, kk·Ds/M below the mean count, and kk at the high end, the squared deviations add up to S = kk(M − kk)Ds²/M. -/
theorem end_allocation_spread (M Ds kk : ℝ) (hM : 0 < M) (hDs : 0 < Ds) (hkk : 0 < kk) :
    (M - kk) * (kk * Ds / M) ^ 2 + kk * (Ds - kk * Ds / M) ^ 2 = kk * (M - kk) * Ds ^ 2 / M := by
  field_simp
  ring

/-- With M/2 waveguides at each end, the allocation for even M, the slope variance sg²/S equals the square of 2·sg/(Ds·√M). -/
theorem slope_variance_even_end_allocation (M Ds sg : ℝ) (hM : 0 < M) (hDs : 0 < Ds) (hsg : 0 < sg)
    (hne : M / 2 * (M - M / 2) * Ds ^ 2 ≠ 0) :
    sg ^ 2 * M / (M / 2 * (M - M / 2) * Ds ^ 2) = (2 * sg / (Ds * √M)) ^ 2 := by
  field_simp
  rw [Real.sq_sqrt (by positivity)]
  ring

/-- With (M + 1)/2 waveguides at one end and the rest at the other, the allocation for odd M, the slope variance sg²/S equals (2·sg/Ds)²·M/(M² − 1), provided M ≠ 1. -/
theorem slope_variance_odd_end_allocation (M Ds sg : ℝ) (hM : 0 < M) (hDs : 0 < Ds) (hsg : 0 < sg)
    (hne : (M + 1) / 2 * (M - (M + 1) / 2) * Ds ^ 2 ≠ 0) (hne1 : M ^ 2 - 1 ≠ 0) :
    sg ^ 2 * M / ((M + 1) / 2 * (M - (M + 1) / 2) * Ds ^ 2) = (2 * sg / Ds) ^ 2 * M / (M ^ 2 - 1) := by
  grind

/-- The ratio of the slope variances 12(M − 1)/(M(M + 1)) for equal spacing and 4/M for half the waveguides at each end, both in units of sg²/Ds², is 3(M − 1)/(M + 1). -/
theorem variance_ratio_equal_spacing_to_end_allocation (M : ℝ) (hM : 0 < M) :
    12 * (M - 1) / (M * (M + 1)) / (4 / M) = 3 * (M - 1) / (M + 1) := by
  field_simp
  ring

/-- With kk waveguides at the midpoint and M − kk at the ends, the squared deviations of the quadratic regressor g from its mean kk/M add up to kk(M − kk)/M. -/
theorem three_level_curvature_regressor_spread (M kk : ℝ) (hM : 0 < M) (hkk : 0 < kk) :
    kk * (1 - kk / M) ^ 2 + (M - kk) * (kk / M) ^ 2 = kk * (M - kk) / M := by
  field_simp
  ring

end AllocationOfBendCountsInA
